import Mathlib

/-!
# Alloy disorder and the lateral figure of merit in AlGaN

In AlₓGa₁₋ₓN, aluminium occupies each cation site independently with probability x, and gallium occupies it otherwise. U is the potential of an aluminium site minus that of a gallium site. Measured from the average potential, a site therefore carries (1 − x)U with aluminium and −xU with gallium. In the sum over two sites, each potential is multiplied by the phase factor of the scattering wave at its site, and th is the phase difference between the two factors.

The lateral device has a channel of length L and width w, with electron sheet density ns, mobility mu and elementary charge qq. The blocking field is uniform along the channel and equals the critical field Ec at breakdown. Contact resistance is zero. All named quantities are taken as positive.
-/

open Real

namespace AlloyDisorderAndTheLateralFigure

/-- The mean square of the site potential, measured from the average potential, is U²x(1 − x). -/
theorem site_potential_variance (x U : ℝ) (hx : 0 < x) (hU : 0 < U) :
    x * ((1 - x) * U) ^ 2 + (1 - x) * ((-x) * U) ^ 2 = U ^ 2 * x * (1 - x) := by
  ring

/-- For two independently occupied sites, the mean squared magnitude of the sum of their potentials, taken with phase factors that differ by a positive phase th, is 2U²x(1 − x). -/
theorem two_site_mean_square_eq_twice_variance (x U th : ℝ) (hx : 0 < x) (hU : 0 < U) (hth : 0 < th) :
    x ^ 2 * ((1 - x) * U) ^ 2 * (2 + 2 * cos th) + 2 * x * (1 - x) * (((1 - x) * U) ^ 2 + (x * U) ^ 2 - 2 * x * (1 - x) * U ^ 2 * cos th) + (1 - x) ^ 2 * (x * U) ^ 2 * (2 + 2 * cos th) = 2 * U ^ 2 * x * (1 - x) := by
  ring

/-- For the lateral channel, the square of the blocking voltage Ec·L divided by the product of channel resistance and channel area equals qq·ns·mu·Ec². -/
theorem lateral_figure_of_merit (Ec qq mu L ns w : ℝ) (hEc : 0 < Ec) (hqq : 0 < qq) (hmu : 0 < mu) (hL : 0 < L)
    (hns : 0 < ns) (hw : 0 < w) :
    (Ec * L) ^ 2 / (L / (qq * ns * mu * w) * (w * L)) = qq * ns * mu * Ec ^ 2 := by
  field_simp

end AlloyDisorderAndTheLateralFigure
